import Mathlib

/-!
# Hybridisation energy in a model of Bent's rule

A central atom carries four orthonormal hybrids built from one s and three degenerate p orbitals. The p energy is ep and the s energy is ep − D, so D is the s–p gap. The hybrids have s fractions f1, …, f4, which sum to 1, and fixed populations n1, …, n4; the density matrix is diagonal in the hybrids. All other dependence on hybridisation is a quadratic penalty with stiffness K about a reference fraction f0. The model energy is

E = Σᵢ nᵢ[fᵢ(ep − D) + (1 − fᵢ)ep] + (K/2) Σᵢ (fᵢ − f0)².

For SiH₃X, f0 = 1/4. Three equivalent Si–H hybrids each have population n1 and s fraction (1 + y)/4, the Si–X hybrid has population n4 and s fraction (1 − 3y)/4, and Ey is the energy at distortion y. All variables except y and Ey are taken positive.
-/

open Real

namespace HybridisationEnergyInAModelOf

/-- The partial derivative of the model energy with respect to the s fraction f1, with the other fractions and all populations held fixed, is −n1·D + K(f1 − f0). -/
theorem energy_partial_derivative_in_s_fraction (D K ep f0 f1 f2 f3 f4 n1 n2 n3 n4 : ℝ) (hD : 0 < D) (hK : 0 < K) (hep : 0 < ep)
    (hf0 : 0 < f0) (hf1 : 0 < f1) (hf2 : 0 < f2) (hf3 : 0 < f3) (hf4 : 0 < f4) (hn1 : 0 < n1)
    (hn2 : 0 < n2) (hn3 : 0 < n3) (hn4 : 0 < n4) :
    deriv (fun f1 ↦ n1 * (f1 * (ep - D) + (1 - f1) * ep) + n2 * (f2 * (ep - D) + (1 - f2) * ep) + n3 * (f3 * (ep - D) + (1 - f3) * ep) + n4 * (f4 * (ep - D) + (1 - f4) * ep) + K / 2 * ((f1 - f0) ^ 2 + (f2 - f0) ^ 2 + (f3 - f0) ^ 2 + (f4 - f0) ^ 2)) f1 = (-n1) * D + K * (f1 - f0) := by
  have hder : HasDerivAt (fun f1 ↦ n1 * (f1 * (ep - D) + (1 - f1) * ep) + n2 * (f2 * (ep - D) + (1 - f2) * ep) + n3 * (f3 * (ep - D) + (1 - f3) * ep) + n4 * (f4 * (ep - D) + (1 - f4) * ep) + K / 2 * ((f1 - f0) ^ 2 + (f2 - f0) ^ 2 + (f3 - f0) ^ 2 + (f4 - f0) ^ 2)) _ f1 :=
    (((((((hasDerivAt_id' _).mul_const (ep - D)).fun_add (((hasDerivAt_id' _).const_sub 1).mul_const ep)).const_mul n1).add_const (n2 * (f2 * (ep - D) + (1 - f2) * ep))).add_const (n3 * (f3 * (ep - D) + (1 - f3) * ep))).add_const (n4 * (f4 * (ep - D) + (1 - f4) * ep))).fun_add (((((((hasDerivAt_id' _).sub_const f0).fun_pow 2).add_const ((f2 - f0) ^ 2)).add_const ((f3 - f0) ^ 2)).add_const ((f4 - f0) ^ 2)).const_mul (K / 2))
  rw [hder.deriv]
  ring

/-- In SiH₃X, the model energy at distortion y minus the energy of four sp³ hybrids (y = 0) equals (3K/8)(y² − 2xy), where x = D(n1 − n4)/K. -/
theorem sih3x_energy_change_quadratic_in_distortion (y D K ep n1 n4 Ey : ℝ) (hD : 0 < D) (hK : 0 < K) (hep : 0 < ep) (hn1 : 0 < n1)
    (hn4 : 0 < n4)
    (eEy : Ey = 3 * n1 * ((1 + y) / 4 * (ep - D) + (1 - (1 + y) / 4) * ep) + n4 * ((1 - 3 * y) / 4 * (ep - D) + (1 - (1 - 3 * y) / 4) * ep) + K / 2 * (3 * ((1 + y) / 4 - 1 / 4) ^ 2 + ((1 - 3 * y) / 4 - 1 / 4) ^ 2)) :
    Ey - (3 * n1 * ((1 + 0) / 4 * (ep - D) + (1 - (1 + 0) / 4) * ep) + n4 * ((1 - 3 * 0) / 4 * (ep - D) + (1 - (1 - 3 * 0) / 4) * ep) + K / 2 * (3 * ((1 + 0) / 4 - 1 / 4) ^ 2 + ((1 - 3 * 0) / 4 - 1 / 4) ^ 2)) = 3 * K / 8 * (y ^ 2 - 2 * y * D * (n1 - n4) / K) := by
  subst eEy
  field_simp
  ring

end HybridisationEnergyInAModelOf
